import Mathlib

/-!
# Thickness strain of a bonded metal film after grain growth

Grain growth removes grain-boundary excess volume, lowering a metal's stress-free volume by the fraction fs. Consider a void-free, linearly elastic, isotropic film on a rigid substrate, with a free top and small strains. Bs is the bulk modulus, Gs the shear modulus and nuofBG = (3Bs − 2Gs)/[2(3Bs + Gs)] Poisson's ratio; Bs, Gs and fs are positive.

The stress-free strain is −fs/3 along each axis, so the elastic in-plane strain is fs/3. At total thickness strain t, the elastic dilatation is t + fs and the elastic energy per volume is U = (Bs/2)(t + fs)² + (2/3)Gs·t². The symbol tstar = −3Bs·fs/(3Bs + 4Gs) is the thickness strain that minimises U. Alternatively, force balance and Hooke's law give the mean elastic thickness strain −2·nuofBG·(fs/3)/(1 − nuofBG), to which the stress-free strain is added.
-/

open Real

namespace ThicknessStrainOfABondedMetal

/-- The thickness strain tstar satisfies Bs(tstar + fs) = −(4/3)Gs·tstar, which is the condition dU/dt = 0 for the elastic energy. -/
theorem thickness_strain_satisfies_stationarity_condition (Bs Gs fs tstar : ℝ) (hBs : 0 < Bs) (hGs : 0 < Gs) (hfs : 0 < fs)
    (etstar : tstar = (-3) * Bs * fs / (3 * Bs + 4 * Gs)) :
    Bs * (tstar + fs) = (-4) * Gs * tstar / 3 := by
  subst etstar
  field_simp
  ring

/-- At the thickness strain tstar, the elastic dilatation tstar + fs of the film equals 4Gs·fs/(3Bs + 4Gs). -/
theorem remaining_elastic_dilatation (Bs Gs fs tstar : ℝ) (hBs : 0 < Bs) (hGs : 0 < Gs) (hfs : 0 < fs)
    (etstar : tstar = (-3) * Bs * fs / (3 * Bs + 4 * Gs)) :
    tstar + fs = 4 * Gs * fs / (3 * Bs + 4 * Gs) := by
  subst etstar
  field_simp
  ring

/-- In terms of the bulk and shear moduli, one minus Poisson's ratio equals (3Bs + 4Gs)/[2(3Bs + Gs)]. -/
theorem one_minus_poisson_ratio_in_moduli (Bs Gs nuofBG : ℝ) (hBs : 0 < Bs) (hGs : 0 < Gs)
    (enuofBG : nuofBG = (3 * Bs - 2 * Gs) / (2 * (3 * Bs + Gs))) :
    1 - nuofBG = (3 * Bs + 4 * Gs) / (2 * (3 * Bs + Gs)) := by
  subst enuofBG
  field_simp
  ring

/-- For Poisson's ratio different from 1, the quotient (1 + nuofBG)/(1 − nuofBG) equals 9Bs/(3Bs + 4Gs). -/
theorem one_plus_over_one_minus_poisson_ratio_in_moduli (Bs Gs nuofBG : ℝ) (hBs : 0 < Bs) (hGs : 0 < Gs) (hne : 1 - nuofBG ≠ 0)
    (enuofBG : nuofBG = (3 * Bs - 2 * Gs) / (2 * (3 * Bs + Gs))) :
    (1 + nuofBG) / (1 - nuofBG) = 9 * Bs / (3 * Bs + 4 * Gs) := by
  subst enuofBG
  grind

/-- For Poisson's ratio different from 1, the total thickness strain from force balance, [−2·nuofBG/(1 − nuofBG) − 1]·fs/3, equals the value tstar from the energy minimum. -/
theorem force_balance_and_energy_thickness_strains_agree (Bs Gs fs nuofBG tstar : ℝ) (hBs : 0 < Bs) (hGs : 0 < Gs) (hfs : 0 < fs)
    (hne : 1 - nuofBG ≠ 0) (enuofBG : nuofBG = (3 * Bs - 2 * Gs) / (2 * (3 * Bs + Gs)))
    (etstar : tstar = (-3) * Bs * fs / (3 * Bs + 4 * Gs)) :
    ((-2) * nuofBG / (1 - nuofBG) - 1) * fs / 3 = tstar := by
  subst etstar enuofBG
  grind

end ThicknessStrainOfABondedMetal
